import Mathlib

/-!
# Growth of an Ag–Al intermetallic layer on an aluminium pad under a silver wire bond

A planar AgνAl layer (ν = nus) of thickness xs grows between an aluminium pad (z = 0) and a silver wire (z = xs). Forming one formula unit, of volume vs, releases Gibbs energy dg. Interfaces are in local equilibrium. The chemical potentials, relative to the pure metals, are taken as μ_Al = −dg·z/xs and μ_Ag = (−dg − μ_Al)/nus. The fluxes JAl and JAg along +z are number density (Al: 1/vs, Ag: nus/vs) times diffusivity (Al: Da, Ag: Db) over kTs = k_B·T, times −∂μ/∂z. Adding electromigration forces per atom (Al: Fa, Ag: Fb) to −∂μ/∂z gives JAlF and JAgF. The growth constant is Ks = (Da + Db/nus)·dg/kTs, where Da + Db/nus = D0s·exp(−Es·bb), with common activation energy Es and bb = 1/(k_B·T); br is bb at a reference temperature. The initial thickness is x0s, and ts is time.
-/

open Real

namespace GrowthOfAnAgAlIntermetallic

/-- At the interface with the pad, z = 0, the linear profile of the silver chemical potential has the value −dg/nus. -/
theorem silver_potential_at_pad_interface (xs dg nus : ℝ) (hxs : 0 < xs) (hdg : 0 < dg) (hnus : 0 < nus) :
    ((-dg) - (-dg) * 0 / xs) / nus = (-dg) / nus := by
  ring

/-- The silver chemical potential at the wire, z = xs, exceeds that at the pad, z = 0, by dg/nus. -/
theorem silver_potential_drop_across_layer (xs dg nus : ℝ) (hxs : 0 < xs) (hdg : 0 < dg) (hnus : 0 < nus) :
    ((-dg) - (-dg) * xs / xs) / nus - ((-dg) - (-dg) * 0 / xs) / nus = dg / nus := by
  field_simp
  ring

/-- The linear profile of the aluminium chemical potential gives the aluminium flux Da·dg/(vs·kTs·xs), independent of z and directed toward the wire. -/
theorem aluminium_flux_from_linear_potential (z xs dg vs Da kTs JAl : ℝ) (hz : 0 < z) (hxs : 0 < xs) (hdg : 0 < dg) (hvs : 0 < vs)
    (hDa : 0 < Da) (hkTs : 0 < kTs)
    (eJAl : JAl = (-(1 / vs)) * Da / kTs * deriv (fun z ↦ (-dg) * z / xs) z) :
    JAl = Da * dg / (vs * kTs * xs) := by
  subst eJAl
  have hder : HasDerivAt (fun z ↦ (-dg) * z / xs) _ z :=
    ((hasDerivAt_id' _).const_mul (-dg)).div_const xs
  rw [hder.deriv]
  ring

/-- The linear profile of the silver chemical potential gives the silver flux −Db·dg/(vs·kTs·xs), independent of z and directed toward the pad. -/
theorem silver_flux_from_linear_potential (z xs dg vs nus Db kTs JAg : ℝ) (hz : 0 < z) (hxs : 0 < xs) (hdg : 0 < dg) (hvs : 0 < vs)
    (hnus : 0 < nus) (hDb : 0 < Db) (hkTs : 0 < kTs)
    (eJAg : JAg = (-(nus / vs)) * Db / kTs * deriv (fun z ↦ ((-dg) - (-dg) * z / xs) / nus) z) :
    JAg = (-Db) * dg / (vs * kTs * xs) := by
  subst eJAg
  have hder : HasDerivAt (fun z ↦ ((-dg) - (-dg) * z / xs) / nus) _ z :=
    ((((hasDerivAt_id' _).const_mul (-dg)).div_const xs).const_sub (-dg)).div_const nus
  rw [hder.deriv]
  field_simp

/-- The volume of compound that the two fluxes form per unit area and time, vs·(JAl − JAg/nus), equals (Da + Db/nus)·dg/(kTs·xs), the growth constant divided by the layer thickness. -/
theorem growth_rate_inversely_proportional_to_thickness (z xs dg vs nus Da Db kTs JAg JAl : ℝ) (hz : 0 < z) (hxs : 0 < xs) (hdg : 0 < dg)
    (hvs : 0 < vs) (hnus : 0 < nus) (hDa : 0 < Da) (hDb : 0 < Db) (hkTs : 0 < kTs)
    (eJAg : JAg = (-(nus / vs)) * Db / kTs * deriv (fun z ↦ ((-dg) - (-dg) * z / xs) / nus) z)
    (eJAl : JAl = (-(1 / vs)) * Da / kTs * deriv (fun z ↦ (-dg) * z / xs) z) :
    vs * (JAl - JAg / nus) = (Da + Db / nus) * dg / (kTs * xs) := by
  subst eJAl eJAg
  have hder1 : HasDerivAt (fun z ↦ (-dg) * z / xs) _ z :=
    ((hasDerivAt_id' _).const_mul (-dg)).div_const xs
  have hder2 : HasDerivAt (fun z ↦ ((-dg) - (-dg) * z / xs) / nus) _ z :=
    ((((hasDerivAt_id' _).const_mul (-dg)).div_const xs).const_sub (-dg)).div_const nus
  rw [hder1.deriv, hder2.deriv]
  field_simp
  ring

/-- For constant Ks and positive times, the thickness √(x0s² + 2·Ks·ts) has a time derivative equal to Ks divided by that thickness. -/
theorem parabolic_law_solves_growth_equation (ts x0s Ks : ℝ) (hts : 0 < ts) (hx0s : 0 < x0s) (hKs : 0 < Ks) :
    deriv (fun ts ↦ √(x0s ^ 2 + 2 * Ks * ts)) ts = Ks / √(x0s ^ 2 + 2 * Ks * ts) := by
  have hder : HasDerivAt (fun ts ↦ √(x0s ^ 2 + 2 * Ks * ts)) _ ts :=
    (((hasDerivAt_id' _).const_mul (2 * Ks)).const_add (x0s ^ 2)).sqrt (by positivity)
  rw [hder.deriv]
  ring

/-- The apparent activation energy of growth, minus the derivative of the logarithm of the growth constant D0s·dg·bb·exp(−Es·bb) with respect to bb, equals Es − 1/br at bb = br. It is lower than the activation energy of diffusion by the thermal energy at the reference temperature. -/
theorem apparent_activation_energy_of_growth (dg br Es D0s : ℝ) (hdg : 0 < dg) (hbr : 0 < br) (hEs : 0 < Es) (hD0s : 0 < D0s) :
    -deriv (fun bb ↦ log (D0s * dg * bb * exp ((-Es) * bb))) br = Es - 1 / br := by
  have hder : HasDerivAt (fun bb ↦ log (D0s * dg * bb * exp ((-Es) * bb))) _ br :=
    (((hasDerivAt_id' _).const_mul (D0s * dg)).fun_mul ((hasDerivAt_id' _).const_mul (-Es)).exp).log (by positivity)
  rw [hder.deriv]
  field_simp
  ring

/-- With electromigration forces, the growth rate vs·(JAlF − JAgF/nus) equals the rate without current, (Da + Db/nus)·dg/(kTs·xs), plus the drift term (Da·Fa − Db·Fb)/kTs. -/
theorem growth_rate_with_electromigration_drift (z xs dg vs nus Da Db kTs Fa Fb JAgF JAlF : ℝ) (hz : 0 < z) (hxs : 0 < xs) (hdg : 0 < dg)
    (hvs : 0 < vs) (hnus : 0 < nus) (hDa : 0 < Da) (hDb : 0 < Db) (hkTs : 0 < kTs)
    (eJAgF : JAgF = nus / vs * Db / kTs * (Fb - deriv (fun z ↦ ((-dg) - (-dg) * z / xs) / nus) z))
    (eJAlF : JAlF = 1 / vs * Da / kTs * (Fa - deriv (fun z ↦ (-dg) * z / xs) z)) :
    vs * (JAlF - JAgF / nus) = (Da + Db / nus) * dg / (kTs * xs) + (Da * Fa - Db * Fb) / kTs := by
  subst eJAlF eJAgF
  have hder1 : HasDerivAt (fun z ↦ (-dg) * z / xs) _ z :=
    ((hasDerivAt_id' _).const_mul (-dg)).div_const xs
  have hder2 : HasDerivAt (fun z ↦ ((-dg) - (-dg) * z / xs) / nus) _ z :=
    ((((hasDerivAt_id' _).const_mul (-dg)).div_const xs).const_sub (-dg)).div_const nus
  rw [hder1.deriv, hder2.deriv]
  field_simp
  ring

end GrowthOfAnAgAlIntermetallic
